import Mathlib

/-!
# Self-heating of a cylindrical packed bed in the Frank-Kamenetskii approximation

A cylindrical bed with insulated ends, constant conductivity and fixed wall temperature T is heated by a zero-order Arrhenius reaction with activation energy E. R is the gas constant, u = E/R and ep = RT/E. The scaled temperature rise θ, written t, is the excess over the wall temperature divided by RT²/E, so the local temperature is T(1 + ep·t). The variable x is the distance from the axis divided by the bed radius.

The Frank-Kamenetskii approximation replaces t/(1 + ep·t) in the Arrhenius exponent by t. The steady profiles are then θ(x) = 2 ln((1 + B)/(1 + Bx²)), where the constant B > 0 sets the axis value 2 ln(1 + B). The symbol qf denotes 4Bx²/(1 + Bx²). In this approximation steady states exist up to a critical radius, which depends on T as T·exp(u/(2T)).
-/

open Real

namespace SelfHeatingOfACylindricalPacked

/-- For positive ep and positive scaled temperature rise t, the Arrhenius exponent −1/(ep(1 + ep·t)) equals its wall value −1/ep plus t/(1 + ep·t). -/
theorem arrhenius_exponent_splits_about_wall_value (ep t : ℝ) (hep : 0 < ep) (ht : 0 < t) :
    (-1) / (ep * (1 + ep * t)) = (-1) / ep + t / (1 + ep * t) := by
  field_simp
  ring

/-- For x > 0 and B > 0, the profile θ(x) = 2 ln((1 + B)/(1 + Bx²)) has scaled outward heat flow −x·dθ/dx equal to qf = 4Bx²/(1 + Bx²). -/
theorem scaled_heat_flow_of_steady_profile (x B qf : ℝ) (hx : 0 < x) (hB : 0 < B) (eqf : qf = 4 * B * x ^ 2 / (1 + B * x ^ 2)) :
    (-x) * deriv (fun x ↦ 2 * log ((1 + B) / (1 + B * x ^ 2))) x = qf := by
  subst eqf
  have hder : HasDerivAt (fun x ↦ 2 * log ((1 + B) / (1 + B * x ^ 2))) _ x :=
    (((hasDerivAt_const _ (1 + B)).fun_div ((((hasDerivAt_id' _).fun_pow 2).const_mul B).const_add 1) (by positivity)).log (by positivity)).const_mul 2
  rw [hder.deriv]
  field_simp
  ring

/-- For T > 0 and u > 0, the logarithm of T·exp(u/(2T)), the temperature-dependent factor of the critical radius, has derivative 1/T − u/(2T²) with respect to the wall temperature T. -/
theorem log_derivative_of_critical_radius_temperature_factor (T u : ℝ) (hT : 0 < T) (hu : 0 < u) :
    deriv (fun T ↦ log (T * exp (u / (2 * T)))) T = 1 / T - u / (2 * T ^ 2) := by
  have hder : HasDerivAt (fun T ↦ log (T * exp (u / (2 * T)))) _ T :=
    ((hasDerivAt_id' _).fun_mul ((hasDerivAt_const _ u).fun_div ((hasDerivAt_id' _).const_mul 2) (by positivity)).exp).log (by positivity)
  rw [hder.deriv]
  field_simp
  ring

end SelfHeatingOfACylindricalPacked
